import Mathlib

/-!
# Source reactance from three load powers and its sensitivity to power errors

A linear source with load-independent rms open-circuit voltage V and impedance Rₛ + jXₛ drives, in turn, three loads of equal resistance R_L and reactances X₀ − d, X₀, X₀ + d. Write s = Rₛ + R_L, u = Xₛ + X₀ and v = |V|². The delivered powers P₋, P₀, P₊ give yₖ = R_L/Pₖ, with y₋ = q1/v, y₀ = q2/v, y₊ = q3/v, where q1 = s² + (u − d)², q2 = s² + u² and q3 = s² + (u + d)² are the squared moduli of the total impedances. The estimate of u is d·B/(2A), with A = y₊ + y₋ − 2y₀ and B = y₊ − y₋. Relative errors x1, x2, x3 multiply P₋, P₀, P₊ by 1 + x1, 1 + x2, 1 + x3; a factor (1 + 0) marks an error-free power. The loads are exact; s, u, d, v are assumed positive and A nonzero.
-/

open Real

namespace SourceReactanceFromThreeLoadPowers

/-- With error-free powers, the estimate d·B/(2A) equals u, the sum of the source reactance and the middle load reactance. -/
theorem three_powers_recover_total_reactance (s u d v : ℝ) (hs : 0 < s) (hu : 0 < u) (hd : 0 < d) (hv : 0 < v)
    (hne : 2 * ((s ^ 2 + (u + d) ^ 2) / (v * (1 + 0)) + (s ^ 2 + (u - d) ^ 2) / (v * (1 + 0)) - 2 * ((s ^ 2 + u ^ 2) / (v * (1 + 0)))) ≠ 0)
    (hne1 : v * (1 + 0) ≠ 0) :
    d * ((s ^ 2 + (u + d) ^ 2) / (v * (1 + 0)) - (s ^ 2 + (u - d) ^ 2) / (v * (1 + 0))) / (2 * ((s ^ 2 + (u + d) ^ 2) / (v * (1 + 0)) + (s ^ 2 + (u - d) ^ 2) / (v * (1 + 0)) - 2 * ((s ^ 2 + u ^ 2) / (v * (1 + 0))))) = u := by
  grind

/-- The derivative of the estimate of u with respect to the relative error x1 of the power at load reactance X₀ − d, taken at zero error, is (2u + d)·q1/(4d²). -/
theorem reactance_sensitivity_to_power_at_lower_reactance (s u d v q1 : ℝ) (hs : 0 < s) (hu : 0 < u) (hd : 0 < d) (hv : 0 < v)
    (hne : 2 * ((s ^ 2 + (u + d) ^ 2) / (v * (1 + 0)) + (s ^ 2 + (u - d) ^ 2) / (v * (1 + 0)) - 2 * ((s ^ 2 + u ^ 2) / (v * (1 + 0)))) ≠ 0)
    (hne1 : v * (1 + 0) ≠ 0) (eq1 : q1 = s ^ 2 + (u - d) ^ 2) :
    deriv (fun x1 ↦ d * ((s ^ 2 + (u + d) ^ 2) / (v * (1 + 0)) - (s ^ 2 + (u - d) ^ 2) / (v * (1 + x1))) / (2 * ((s ^ 2 + (u + d) ^ 2) / (v * (1 + 0)) + (s ^ 2 + (u - d) ^ 2) / (v * (1 + x1)) - 2 * ((s ^ 2 + u ^ 2) / (v * (1 + 0)))))) 0 = (2 * u + d) * q1 / (4 * d ^ 2) := by
  subst eq1
  have hder : HasDerivAt (fun x1 ↦ d * ((s ^ 2 + (u + d) ^ 2) / (v * (1 + 0)) - (s ^ 2 + (u - d) ^ 2) / (v * (1 + x1))) / (2 * ((s ^ 2 + (u + d) ^ 2) / (v * (1 + 0)) + (s ^ 2 + (u - d) ^ 2) / (v * (1 + x1)) - 2 * ((s ^ 2 + u ^ 2) / (v * (1 + 0)))))) _ 0 :=
    ((((hasDerivAt_const _ (s ^ 2 + (u - d) ^ 2)).fun_div (((hasDerivAt_id' _).const_add 1).const_mul v) (by positivity)).const_sub ((s ^ 2 + (u + d) ^ 2) / (v * (1 + 0)))).const_mul d).fun_div (((((hasDerivAt_const _ (s ^ 2 + (u - d) ^ 2)).fun_div (((hasDerivAt_id' _).const_add 1).const_mul v) (by positivity)).const_add ((s ^ 2 + (u + d) ^ 2) / (v * (1 + 0)))).sub_const (2 * ((s ^ 2 + u ^ 2) / (v * (1 + 0))))).const_mul 2) (by positivity)
  rw [hder.deriv]
  grind

/-- The derivative of the estimate of u with respect to the relative error x2 of the power at load reactance X₀, taken at zero error, is −u·q2/d². -/
theorem reactance_sensitivity_to_power_at_middle_reactance (s u d v q2 : ℝ) (hs : 0 < s) (hu : 0 < u) (hd : 0 < d) (hv : 0 < v)
    (hne : 2 * ((s ^ 2 + (u + d) ^ 2) / (v * (1 + 0)) + (s ^ 2 + (u - d) ^ 2) / (v * (1 + 0)) - 2 * ((s ^ 2 + u ^ 2) / (v * (1 + 0)))) ≠ 0)
    (hne1 : v * (1 + 0) ≠ 0) (eq2 : q2 = s ^ 2 + u ^ 2) :
    deriv (fun x2 ↦ d * ((s ^ 2 + (u + d) ^ 2) / (v * (1 + 0)) - (s ^ 2 + (u - d) ^ 2) / (v * (1 + 0))) / (2 * ((s ^ 2 + (u + d) ^ 2) / (v * (1 + 0)) + (s ^ 2 + (u - d) ^ 2) / (v * (1 + 0)) - 2 * ((s ^ 2 + u ^ 2) / (v * (1 + x2)))))) 0 = (-u) * q2 / d ^ 2 := by
  subst eq2
  have hder : HasDerivAt (fun x2 ↦ d * ((s ^ 2 + (u + d) ^ 2) / (v * (1 + 0)) - (s ^ 2 + (u - d) ^ 2) / (v * (1 + 0))) / (2 * ((s ^ 2 + (u + d) ^ 2) / (v * (1 + 0)) + (s ^ 2 + (u - d) ^ 2) / (v * (1 + 0)) - 2 * ((s ^ 2 + u ^ 2) / (v * (1 + x2)))))) _ 0 :=
    (hasDerivAt_const _ (d * ((s ^ 2 + (u + d) ^ 2) / (v * (1 + 0)) - (s ^ 2 + (u - d) ^ 2) / (v * (1 + 0))))).fun_div (((((hasDerivAt_const _ (s ^ 2 + u ^ 2)).fun_div (((hasDerivAt_id' _).const_add 1).const_mul v) (by positivity)).const_mul 2).const_sub ((s ^ 2 + (u + d) ^ 2) / (v * (1 + 0)) + (s ^ 2 + (u - d) ^ 2) / (v * (1 + 0)))).const_mul 2) (by positivity)
  rw [hder.deriv]
  grind

/-- The derivative of the estimate of u with respect to the relative error x3 of the power at load reactance X₀ + d, taken at zero error, is (2u − d)·q3/(4d²). -/
theorem reactance_sensitivity_to_power_at_upper_reactance (s u d v q3 : ℝ) (hs : 0 < s) (hu : 0 < u) (hd : 0 < d) (hv : 0 < v)
    (hne : 2 * ((s ^ 2 + (u + d) ^ 2) / (v * (1 + 0)) + (s ^ 2 + (u - d) ^ 2) / (v * (1 + 0)) - 2 * ((s ^ 2 + u ^ 2) / (v * (1 + 0)))) ≠ 0)
    (hne1 : v * (1 + 0) ≠ 0) (eq3 : q3 = s ^ 2 + (u + d) ^ 2) :
    deriv (fun x3 ↦ d * ((s ^ 2 + (u + d) ^ 2) / (v * (1 + x3)) - (s ^ 2 + (u - d) ^ 2) / (v * (1 + 0))) / (2 * ((s ^ 2 + (u + d) ^ 2) / (v * (1 + x3)) + (s ^ 2 + (u - d) ^ 2) / (v * (1 + 0)) - 2 * ((s ^ 2 + u ^ 2) / (v * (1 + 0)))))) 0 = (2 * u - d) * q3 / (4 * d ^ 2) := by
  subst eq3
  have hder : HasDerivAt (fun x3 ↦ d * ((s ^ 2 + (u + d) ^ 2) / (v * (1 + x3)) - (s ^ 2 + (u - d) ^ 2) / (v * (1 + 0))) / (2 * ((s ^ 2 + (u + d) ^ 2) / (v * (1 + x3)) + (s ^ 2 + (u - d) ^ 2) / (v * (1 + 0)) - 2 * ((s ^ 2 + u ^ 2) / (v * (1 + 0)))))) _ 0 :=
    ((((hasDerivAt_const _ (s ^ 2 + (u + d) ^ 2)).fun_div (((hasDerivAt_id' _).const_add 1).const_mul v) (by positivity)).sub_const ((s ^ 2 + (u - d) ^ 2) / (v * (1 + 0)))).const_mul d).fun_div (((((hasDerivAt_const _ (s ^ 2 + (u + d) ^ 2)).fun_div (((hasDerivAt_id' _).const_add 1).const_mul v) (by positivity)).add_const ((s ^ 2 + (u - d) ^ 2) / (v * (1 + 0)))).sub_const (2 * ((s ^ 2 + u ^ 2) / (v * (1 + 0))))).const_mul 2) (by positivity)
  rw [hder.deriv]
  grind

end SourceReactanceFromThreeLoadPowers
